import Mathlib

/-!
# Potential and barrier position in an undoped double-gate fin channel

An undoped transistor fin below threshold has width w, permittivity es, and two side gates at potential pg; ci is the oxide capacitance per area. Charges are neglected and the oxide field is normal to the walls. The potential prof is assumed parabolic in the distance y from the mid-plane, where it equals pc. The squared scale length is lam2s = λ² = es·w/(2·ci) + w²/8.

The distance from the source is xi·λ, and the channel length is l·λ. On the mid-plane, Laplace's equation gives d²u/dxi² = u for u = ±(pc−pg), with + for n-channels and − for p-channels. With values s at the source and d at the drain, u = (s·sinh(l−xi) + d·sinh(xi))/sinh(l). An interior minimum of u, the top of the carrier's barrier, lies at xi = l/2 − ½·ln[(d−s·exp(−l))/(s−d·exp(−l))]. The theorems take all parameters positive.
-/

open Real

namespace PotentialAndBarrierPositionInAn

/-- The parabolic potential pc + (pg − pc)·y²/(2λ²), with λ² = es·w/(2·ci) + w²/8, makes the normal displacement continuous at the wall y = w/2. There, es times its derivative in y equals ci times the potential drop across the oxide. -/
theorem parabolic_potential_satisfies_wall_condition (w ci es pc pg : ℝ) (hw : 0 < w) (hci : 0 < ci) (hes : 0 < es) (hpc : 0 < pc)
    (hpg : 0 < pg) :
    es * deriv (fun y ↦ pc + (pg - pc) * y ^ 2 / (2 * (es * w / (2 * ci) + w ^ 2 / 8))) (w / 2) = ci * (pg - (pc + (pg - pc) * (w / 2) ^ 2 / (2 * (es * w / (2 * ci) + w ^ 2 / 8)))) := by
  have hder : HasDerivAt (fun y ↦ pc + (pg - pc) * y ^ 2 / (2 * (es * w / (2 * ci) + w ^ 2 / 8))) _ (w / 2) :=
    ((((hasDerivAt_id' _).fun_pow 2).const_mul (pg - pc)).div_const (2 * (es * w / (2 * ci) + w ^ 2 / 8))).const_add pc
  rw [hder.deriv]
  field_simp
  ring

/-- At the source, xi = 0, the derivative of the mid-plane profile u with respect to xi is (d − s·cosh l)/sinh l. -/
theorem midplane_potential_slope_at_source (s d l : ℝ) (hs : 0 < s) (hd : 0 < d) (hl : 0 < l) :
    deriv (fun xi ↦ (s * sinh (l - xi) + d * sinh xi) / sinh l) 0 = (d - s * cosh l) / sinh l := by
  have hder : HasDerivAt (fun xi ↦ (s * sinh (l - xi) + d * sinh xi) / sinh l) _ 0 :=
    ((((hasDerivAt_id' _).const_sub l).sinh.const_mul s).fun_add ((hasDerivAt_id' _).sinh.const_mul d)).div_const (sinh l)
  rw [hder.deriv]
  simp
  ring

/-- At the drain, xi = l, the derivative of the mid-plane profile u with respect to xi is (d·cosh l − s)/sinh l. -/
theorem midplane_potential_slope_at_drain (s d l : ℝ) (hs : 0 < s) (hd : 0 < d) (hl : 0 < l) :
    deriv (fun xi ↦ (s * sinh (l - xi) + d * sinh xi) / sinh l) l = (d * cosh l - s) / sinh l := by
  have hder : HasDerivAt (fun xi ↦ (s * sinh (l - xi) + d * sinh xi) / sinh l) _ l :=
    ((((hasDerivAt_id' _).const_sub l).sinh.const_mul s).fun_add ((hasDerivAt_id' _).sinh.const_mul d)).div_const (sinh l)
  rw [hder.deriv]
  simp
  ring

/-- In the logarithm of the formula for the barrier position, the numerator d − s·exp(−l) minus the denominator s − d·exp(−l) equals (d − s)(1 + exp(−l)). -/
theorem barrier_position_log_numerator_minus_denominator (s d l : ℝ) (hs : 0 < s) (hd : 0 < d) (hl : 0 < l) :
    d - s * exp (-l) - (s - d * exp (-l)) = (d - s) * (1 + exp (-l)) := by
  ring

/-- At distance y from the mid-plane, the parabolic potential minus the gate potential equals the mid-plane difference pc − pg times the factor 1 − y²/(2λ²). -/
theorem potential_offset_from_gate_across_fin (w ci es pc pg y lam2s prof : ℝ) (hw : 0 < w) (hci : 0 < ci) (hes : 0 < es)
    (hpc : 0 < pc) (hpg : 0 < pg) (hy : 0 < y)
    (elam2s : lam2s = es * w / (2 * ci) + w ^ 2 / 8)
    (eprof : prof = pc + (pg - pc) * y ^ 2 / (2 * lam2s)) :
    prof - pg = (pc - pg) * (1 - y ^ 2 / (2 * lam2s)) := by
  subst eprof elam2s
  ring

end PotentialAndBarrierPositionInAn
